import Mathlib

/-!
# Ellipsometry of an ultrathin film: algebra of the first- and second-order terms in the thickness

Ellipsometry probes a film of thickness d on a semi-infinite substrate, from vacuum at incidence angle th. Media are homogeneous, isotropic and nonmagnetic; interfaces are plane and abrupt. The relative permittivities ef (film) and es (substrate) are here real and positive. With wavelength λ, τ = 2πd/λ and time dependence exp(−iωt), the reflection coefficient r obeys ln(r/r₀) = 2iτ·cos(th)·g + O(τ²), where r₀ belongs to the bare substrate and g is gE for TE, gM for TM polarisation.

We write Sn = sin²(th), Dd = es−(es+1)·Sn, Kk = 2·es−(es+1)·ef, and the film factor Ff = es+1−ef−es/ef. The τ² coefficient of ln(r_TM/r_TE) is 2√(es−Sn)·cos(th)·[gE·(1−gE) − es·Ff·Pp/((es−1)²·Dd²)], with Pp = (es−Sn−Sn·es/ef)·(ef−Sn−Sn·ef).

At a second wavelength the substrate permittivity is es+u, while ef is assumed unchanged; Rr is Ff divided by the film factor at that second wavelength.
-/

open Real

namespace EllipsometryOfAnUltrathinFilmAlgebra

/-- The film factor Ff = es + 1 − ef − es/ef equals the product (es − ef)(1 − 1/ef). -/
theorem film_factor_factorises (es ef Ff : ℝ) (hes : 0 < es) (hef : 0 < ef) (eFf : Ff = es + 1 - ef - es / ef) :
    Ff = (es - ef) * (1 - 1 / ef) := by
  subst eFf
  field_simp
  ring

/-- For es ≠ 1 and Dd ≠ 0, with gE = (es − ef)/(es − 1) and gM = gE·(es − Sn − Sn·es/ef)/Dd, the difference gM − gE is the film factor Ff times Sn·es/((es − 1)·Dd), which depends only on the substrate and the angle. -/
theorem first_order_tm_te_difference_proportional_to_film_factor (es ef th Sn Dd Ff gE gM : ℝ) (hes : 0 < es) (hef : 0 < ef) (hth : 0 < th)
    (hne : es - 1 ≠ 0) (hne1 : Dd ≠ 0) (hne2 : (es - 1) * Dd ≠ 0) (eSn : Sn = (sin th) ^ 2)
    (eDd : Dd = es - (es + 1) * Sn) (eFf : Ff = es + 1 - ef - es / ef)
    (egE : gE = (es - ef) / (es - 1)) (egM : gM = gE * (es - Sn - Sn * es / ef) / Dd) :
    gM - gE = Sn * es * Ff / ((es - 1) * Dd) := by
  subst egM egE eFf eDd eSn
  grind

/-- Let the film have the same permittivity ef at two wavelengths where the substrate has es and es + u, with u > 0. If the second film factor is nonzero and the ratio Rr of the first to the second differs from 1, then ef = (Rr·(es + u) − es)/(Rr − 1). -/
theorem film_permittivity_from_two_wavelength_ratio (es ef u Ff Rr : ℝ) (hes : 0 < es) (hef : 0 < ef) (hu : 0 < u)
    (hne : es + u + 1 - ef - (es + u) / ef ≠ 0) (hne1 : Rr - 1 ≠ 0)
    (eFf : Ff = es + 1 - ef - es / ef) (eRr : Rr = Ff / (es + u + 1 - ef - (es + u) / ef)) :
    (Rr * (es + u) - es) / (Rr - 1) = ef := by
  subst eRr eFf
  grind

/-- For es ≠ 1 and gE = (es − ef)/(es − 1), the TE product gE·(1 − gE) in the second-order term equals ef·Ff/(es − 1)². -/
theorem second_order_te_product_in_terms_of_film_factor (es ef Ff gE : ℝ) (hes : 0 < es) (hef : 0 < ef) (hne : es - 1 ≠ 0)
    (hne1 : (es - 1) ^ 2 ≠ 0) (eFf : Ff = es + 1 - ef - es / ef)
    (egE : gE = (es - ef) / (es - 1)) :
    gE * (1 - gE) = ef * Ff / (es - 1) ^ 2 := by
  subst egE eFf
  field_simp
  ring

/-- The factor Pp in the TM part of the second-order term equals Dd·(ef − 2·Sn) − Sn²·Ff. -/
theorem second_order_tm_factor_in_terms_of_film_factor (es ef th Sn Dd Ff Pp : ℝ) (hes : 0 < es) (hef : 0 < ef) (hth : 0 < th)
    (eSn : Sn = (sin th) ^ 2) (eDd : Dd = es - (es + 1) * Sn)
    (eFf : Ff = es + 1 - ef - es / ef)
    (ePp : Pp = (es - Sn - Sn * es / ef) * (ef - Sn - Sn * ef)) :
    Pp = Dd * (ef - 2 * Sn) - Sn ^ 2 * Ff := by
  subst ePp eFf eDd eSn
  field_simp
  ring

/-- The combination ef·Dd² − es·Pp of the TE and TM parts of the second-order term equals Sn·(es·Sn·Ff + Dd·Kk), the sum of a multiple of Ff and a multiple of Kk. -/
theorem second_order_te_tm_combination_splits (es ef th Sn Dd Ff Kk Pp : ℝ) (hes : 0 < es) (hef : 0 < ef) (hth : 0 < th)
    (eSn : Sn = (sin th) ^ 2) (eDd : Dd = es - (es + 1) * Sn)
    (eFf : Ff = es + 1 - ef - es / ef) (eKk : Kk = 2 * es - (es + 1) * ef)
    (ePp : Pp = (es - Sn - Sn * es / ef) * (ef - Sn - Sn * ef)) :
    ef * Dd ^ 2 - es * Pp = Sn * (es * Sn * Ff + Dd * Kk) := by
  subst ePp eKk eFf eDd eSn
  field_simp
  ring

end EllipsometryOfAnUltrathinFilmAlgebra
